import Mathlib

/-!
# Steady electromigration segregation in a molten GeTe line cell

A GeTe melt of length L and uniform temperature T, closed to atoms at both ends, carries a voltage U. It is modelled as an ideal mixture with constant number density, uniform field, constant effective charges and one common diffusivity.

y is the Ge atom fraction, 1 − y the Te fraction. vg and vt are the Ge and Te drift velocities relative to the liquid, which moves at w = −y·vg − (1 − y)·vt because the total atom flux vanishes. Fluxes are divided by the number density.

s = x/L is the reduced distance from the anode. p = ZeU/(k_B·T) is the reduced voltage, with Z the effective charge number of Ge minus that of Te. Ks is the Ge-to-Te ratio at the anode. In the steady state, zero Ge flux gives dy/ds = p·y·(1 − y).
-/

open Real

namespace SteadyElectromigrationSegregationInAMolten

/-- The Ge drift flux y·(vg + w), which includes the motion of the liquid, equals y·(1 − y)·(vg − vt). -/
theorem ge_drift_flux_eq_fractions_mul_relative_velocity (y vg vt : ℝ) (hy : 0 < y) :
    y * (vg - y * vg - (1 - y) * vt) = y * (1 - y) * (vg - vt) := by
  ring

/-- The Ge drift flux y·(vg + w) is equal and opposite to the Te drift flux (1 − y)·(vt + w). -/
theorem ge_drift_flux_eq_neg_te_drift_flux (y vg vt : ℝ) (hy : 0 < y) :
    y * (vg - y * vg - (1 - y) * vt) = (-(1 - y)) * (vt - y * vg - (1 - y) * vt) := by
  ring

/-- For a positive Ge fraction y other than 1, the logarithm of the Ge-to-Te ratio y/(1 − y) has derivative 1/(y·(1 − y)) with respect to y. -/
theorem deriv_log_ge_te_ratio (y : ℝ) (hy : 0 < y) (hne : 1 - y ≠ 0) (hne1 : y * (1 - y) ≠ 0) :
    deriv (fun y ↦ log (y / (1 - y))) y = 1 / (y * (1 - y)) := by
  have hder : HasDerivAt (fun y ↦ log (y / (1 - y))) _ y :=
    ((hasDerivAt_id' _).fun_div ((hasDerivAt_id' _).const_sub 1) hne).log (by positivity)
  rw [hder.deriv]
  field_simp
  ring

/-- For positive s, p and Ks, the profile y(s) = Ks·exp(p·s)/(1 + Ks·exp(p·s)) satisfies the zero-flux equation dy/ds = p·y·(1 − y). -/
theorem logistic_profile_solves_zero_flux_equation (s p Ks : ℝ) (hs : 0 < s) (hp : 0 < p) (hKs : 0 < Ks) :
    deriv (fun s ↦ Ks * exp (p * s) / (1 + Ks * exp (p * s))) s = p * (Ks * exp (p * s) / (1 + Ks * exp (p * s))) * (1 - Ks * exp (p * s) / (1 + Ks * exp (p * s))) := by
  have hder : HasDerivAt (fun s ↦ Ks * exp (p * s) / (1 + Ks * exp (p * s))) _ s :=
    (((hasDerivAt_id' _).const_mul p).exp.const_mul Ks).fun_div ((((hasDerivAt_id' _).const_mul p).exp.const_mul Ks).const_add 1) (by positivity)
  rw [hder.deriv]
  field_simp

/-- For positive s, p and Ks, the derivative of ln(1 + Ks·exp(p·s))/p with respect to s is the steady Ge fraction Ks·exp(p·s)/(1 + Ks·exp(p·s)). -/
theorem antiderivative_of_steady_profile (s p Ks : ℝ) (hs : 0 < s) (hp : 0 < p) (hKs : 0 < Ks) :
    deriv (fun s ↦ log (1 + Ks * exp (p * s)) / p) s = Ks * exp (p * s) / (1 + Ks * exp (p * s)) := by
  have hder : HasDerivAt (fun s ↦ log (1 + Ks * exp (p * s)) / p) _ s :=
    (((((hasDerivAt_id' _).const_mul p).exp.const_mul Ks).const_add 1).log (by positivity)).div_const p
  rw [hder.deriv]
  field_simp

/-- For positive s and p and ψ(s) = cosh(p·(s − 1/2)/2), the Cole–Hopf expression (dψ/ds)/(p·ψ) equals tanh(p·(s − 1/2)/2)/2, the form of the steady deviation y − 1/2 in a melt of mean Ge fraction 1/2. -/
theorem cole_hopf_transform_of_cosh_eq_half_tanh (s p : ℝ) (hs : 0 < s) (hp : 0 < p) :
    deriv (fun s ↦ cosh (p * (s - 1 / 2) / 2)) s / (p * cosh (p * (s - 1 / 2) / 2)) = tanh (p * (s - 1 / 2) / 2) / 2 := by
  have hder : HasDerivAt (fun s ↦ cosh (p * (s - 1 / 2) / 2)) _ s :=
    ((((hasDerivAt_id' _).sub_const (1 / 2)).const_mul p).div_const 2).cosh
  rw [hder.deriv]
  rw [Real.tanh_eq_sinh_div_cosh]
  field_simp

end SteadyElectromigrationSegregationInAMolten
